import Mathlib

/-!
# Electron–hole conjugation in one shell: crystal-field and Coulomb identities

Electrons occupy one shell l with fixed radial function and om = 2l+1 orbitals, under Coulomb repulsion and a traceless crystal field.

In a d shell (5 orbitals), adding jj ¹S pairs to one electron in a field eigenorbital gives a seniority-one state with 2·jj+1 electrons; each other orbital is doubly occupied with probability jj/(5−1).

For nn electrons, the Coulomb Hamiltonian is f0·nn(nn−1)/2 − lam·nn/2 plus a part invariant under electron–hole conjugation, which sends nn to 2·om−nn. Here f0 is the Slater integral F⁰, and lam = Σ λₖFᵏ over k = 2, 4, …, 2l, with λₖ = om·(l k l; 0 0 0)², using the 3j symbol.

In free-ion d⁵, ⁴P lies F²/7 + (10/21)F⁴ above ⁶S. The Racah parameters B and C, written b and cc, satisfy F² = 49b+7cc and F⁴ = 63cc/5.

These expressions are assumed; the theorems verify the algebra.
-/

open Real

namespace ElectronHoleConjugationInOneShell

/-- For a seniority-one state of a d shell, the factor 1 − 2·jj/(5−1) multiplying the one-electron crystal-field energy equals (5−n)/(5−1), where n = 2·jj+1 is the electron number. -/
theorem seniority_one_field_factor_in_terms_of_electron_number (jj : ℝ) (hjj : 0 < jj) :
    1 - 2 * jj / (5 - 1) = (5 - (2 * jj + 1)) / (5 - 1) := by
  ring

/-- Replacing the electron number nn by 2·om − nn changes the Coulomb terms f0·nn(nn−1)/2 − lam·nn/2 by (om − nn)·((2·om − 1)·f0 − lam). -/
theorem coulomb_number_terms_shift_under_conjugation (nn om f0 lam : ℝ) (hnn : 0 < nn) (hom : 0 < om) (hf0 : 0 < f0) (hlam : 0 < lam) :
    f0 * (2 * om - nn) * (2 * om - nn - 1) / 2 - lam * (2 * om - nn) / 2 - (f0 * nn * (nn - 1) / 2 - lam * nn / 2) = (om - nn) * ((2 * om - 1) * f0 - lam) := by
  ring

end ElectronHoleConjugationInOneShell
